# Occupied Hartree–Fock spin-orbital energies sum to the electronic energy plus one extra copy of the interaction energy

Two electrons of opposite spin sit on one site with level $\varepsilon$ and repulsion $U$. Each feels the other, so Hartree–Fock gives both the orbital energy $\varepsilon+U$. Koopmans' theorem tells me that taking out either electron costs minus its orbital energy. Yet the two orbital energies add up to $2\varepsilon+2U$, while the total energy is $2\varepsilon+U$. If each orbital energy is the correct price of an electron, why don't the prices add up to the total?

## Every removal starts from the full system

Each price is quoted with all the other electrons present. Emptying the site in sequence lowers the energy by $\varepsilon+U$, then by $\varepsilon$, which gives $2\varepsilon+U$. Two separate first removals count the repulsion twice.

In general, let the columns $c_i$ of $C$ hold the occupied spin-orbitals in a finite basis with overlap $S$, and let $D=CC^\dagger$. With one-electron matrix $h$ and two-electron integrals $(pq|rs)$, define

$$G(D)_{pq}=\sum_{rs}[(pq|rs)-(ps|rq)]D_{sr},\qquad F=h+G(D),$$
$$E(D)=\operatorname{tr}(Dh)+\tfrac12\operatorname{tr}(D\,G(D)).$$

Suppose $C^\dagger SC=1$ and $FC=SCe$, with $e$ diagonal. Multiplying by $C^\dagger$ gives $C^\dagger FC=e$, so

$$\sum_i e_i=\operatorname{tr}(C^\dagger FC)=\operatorname{tr}(FD)=\operatorname{tr}(Dh)+\operatorname{tr}(D\,G(D)).$$

Comparison with $E(D)$ yields

$$E(D)=\tfrac12\operatorname{tr}(D(h+F))=\sum_i e_i-\tfrac12\operatorname{tr}(D\,G(D)).$$

For the removals, write

$$\operatorname{tr}(X\,G(Y))=\sum_{pqrs}X_{qp}[(pq|rs)-(ps|rq)]Y_{sr}.$$

If $(pq|rs)=(rs|pq)$, relabelling $(p,q)\leftrightarrow(r,s)$ shows that this equals $\operatorname{tr}(Y\,G(X))$. Since $G$ is linear, expanding the energy gives

$$E(D-X)=E(D)-\operatorname{tr}(FX)+\tfrac12\operatorname{tr}(X\,G(X)).$$

Take $X=c_ic_i^\dagger$. Swapping $q$ and $s$ leaves the product of coefficients unchanged and reverses the bracket's sign, so $\operatorname{tr}(X\,G(X))=0$: an orbital does not repel itself. Also $\operatorname{tr}(FX)=c_i^\dagger Fc_i=e_i$. Hence $E(D)-E(D-X)=e_i$, and summing over $i$ gives $E(D)+\tfrac12\operatorname{tr}(D\,G(D))$: the energy plus one extra copy of the interaction energy $\tfrac12\operatorname{tr}(D\,G(D))$.

## The same statements in Lean

```lean
import Mathlib

open Matrix

namespace HartreeFockDoubleCounting

noncomputable section

variable {n o : Type*} [Fintype n] [Fintype o] [DecidableEq o]

/-- The density matrix `D = C Cᴴ` of the occupied spin-orbitals, whose coefficients are the
columns of `C`. -/
def density (C : Matrix n o ℂ) : Matrix n n ℂ := C * Cᴴ

/-- The density matrix of a single spin-orbital with coefficients `c`. -/
def orbitalDensity (c : n → ℂ) : Matrix n n ℂ := Matrix.of fun p q => c p * star (c q)

/-- The mean field `G(D)`, Coulomb minus exchange, built from the two-electron integrals
`g p q r s = (pq|rs)`. -/
def meanField (g : n → n → n → n → ℂ) (D : Matrix n n ℂ) : Matrix n n ℂ :=
  Matrix.of fun p q => ∑ s, ∑ r, (g p q r s - g p s r q) * D s r

/-- The Fock matrix `F = h + G(D)`. -/
def fock (h : Matrix n n ℂ) (g : n → n → n → n → ℂ) (D : Matrix n n ℂ) : Matrix n n ℂ :=
  h + meanField g D

/-- The Hartree-Fock energy: the one-electron energy plus half the trace of the density with
its own mean field. -/
def energy (h : Matrix n n ℂ) (g : n → n → n → n → ℂ) (D : Matrix n n ℂ) : ℂ :=
  (D * h).trace + (D * meanField g D).trace / 2

/-- The occupied orbitals `C` are orthonormal in the overlap `S` and solve the self-consistent
Roothaan equation `F C = S C e` with orbital energies `e`. -/
structure IsRoothaanSolution (S h : Matrix n n ℂ) (g : n → n → n → n → ℂ)
    (C : Matrix n o ℂ) (e : o → ℝ) : Prop where
  orthonormal : Cᴴ * S * C = 1
  roothaan : fock h g (density C) * C = S * C * diagonal (fun i => (e i : ℂ))

/-- For a solution of the Roothaan equation, the Fock matrix between occupied orbitals is
diagonal, with the orbital energies on the diagonal. -/
theorem fock_in_orbitals {S h : Matrix n n ℂ} {g : n → n → n → n → ℂ}
    {C : Matrix n o ℂ} {e : o → ℝ} (sol : IsRoothaanSolution S h g C e) :
    Cᴴ * (fock h g (density C) * C) = diagonal (fun i => (e i : ℂ)) := by
  rw [sol.roothaan, ← Matrix.mul_assoc, ← Matrix.mul_assoc, sol.orthonormal, Matrix.one_mul]

/-- Double counting: for a solution of the Roothaan equation the orbital energies sum to
`tr(F D)`, and the energy is `tr(D(h + F))/2`, which is that sum minus `tr(D G(D))/2`. -/
theorem double_counting {S h : Matrix n n ℂ} {g : n → n → n → n → ℂ}
    {C : Matrix n o ℂ} {e : o → ℝ} (sol : IsRoothaanSolution S h g C e) :
    ∑ i, (e i : ℂ) = (fock h g (density C) * density C).trace ∧
    energy h g (density C) = (density C * (h + fock h g (density C))).trace / 2 ∧
    energy h g (density C) =
      ∑ i, (e i : ℂ) - (density C * meanField g (density C)).trace / 2 := by
  -- the sum rule: move `Cᴴ` around the trace
  have hsum : ∑ i, (e i : ℂ) = (fock h g (density C) * density C).trace := by
    have h1 : fock h g (density C) * density C = fock h g (density C) * C * Cᴴ := by
      rw [Matrix.mul_assoc]
      rfl
    rw [h1, Matrix.trace_mul_comm, fock_in_orbitals sol, Matrix.trace_diagonal]
  refine ⟨hsum, ?_, ?_⟩
  · simp only [energy, fock, Matrix.mul_add, Matrix.trace_add]
    ring
  · rw [hsum, Matrix.trace_mul_comm]
    simp only [energy, fock, Matrix.mul_add, Matrix.trace_add]
    ring

/-- If the integrals are unchanged when the two electrons are exchanged, the interaction of a
density `X` with the mean field of `Y` equals that of `Y` with the mean field of `X`. -/
theorem interaction_symm {g : n → n → n → n → ℂ} (hg : ∀ p q r s, g p q r s = g r s p q)
    (X Y : Matrix n n ℂ) :
    (X * meanField g Y).trace = (Y * meanField g X).trace := by
  have key : ∀ f : n → n → n → n → ℂ,
      ∑ a, ∑ b, ∑ c, ∑ d, f a b c d = ∑ c, ∑ d, ∑ a, ∑ b, f a b c d := by
    intro f
    calc _ = ∑ x : n × n, ∑ y : n × n, f x.1 x.2 y.1 y.2 := by
          simp only [Fintype.sum_prod_type]
      _ = ∑ y : n × n, ∑ x : n × n, f x.1 x.2 y.1 y.2 := Finset.sum_comm
      _ = _ := by simp only [Fintype.sum_prod_type]
  simp only [Matrix.trace, Matrix.diag_apply, Matrix.mul_apply, meanField, Matrix.of_apply,
    Finset.mul_sum]
  rw [key]
  refine Finset.sum_congr rfl fun s _ => Finset.sum_congr rfl fun r _ =>
    Finset.sum_congr rfl fun q _ => Finset.sum_congr rfl fun p _ => ?_
  linear_combination X q p * Y s r * (hg p q r s - hg p s r q)

/-- A single spin-orbital does not interact with itself: its Coulomb and exchange terms
cancel. -/
theorem self_interaction (g : n → n → n → n → ℂ) (c : n → ℂ) :
    (orbitalDensity c * meanField g (orbitalDensity c)).trace = 0 := by
  have swap : ∀ f : n → n → n → ℂ,
      ∑ a, ∑ b, ∑ d, f a b d = ∑ a, ∑ b, ∑ d, f d b a := by
    intro f
    calc _ = ∑ b, ∑ a, ∑ d, f a b d := Finset.sum_comm
      _ = ∑ b, ∑ a, ∑ d, f d b a := Finset.sum_congr rfl fun b _ => Finset.sum_comm
      _ = _ := Finset.sum_comm
  -- exchanging two summation labels turns Coulomb into exchange
  have hneg : (orbitalDensity c * meanField g (orbitalDensity c)).trace =
      -(orbitalDensity c * meanField g (orbitalDensity c)).trace := by
    simp only [Matrix.trace, Matrix.diag_apply, Matrix.mul_apply, meanField, orbitalDensity,
      Matrix.of_apply, Finset.mul_sum]
    conv_lhs => rw [swap]
    simp only [← Finset.sum_neg_distrib]
    refine Finset.sum_congr rfl fun q _ => Finset.sum_congr rfl fun p _ =>
      Finset.sum_congr rfl fun s _ => Finset.sum_congr rfl fun r _ => ?_
    ring
  linear_combination (1 / 2 : ℂ) * hneg

/-- For integrals symmetric under exchange of the electrons, removing a density `X` from `D`
changes the energy by `-tr(F X) + tr(X G(X))/2`, with `F` the Fock matrix of `D`. -/
theorem energy_sub (h : Matrix n n ℂ) {g : n → n → n → n → ℂ}
    (hg : ∀ p q r s, g p q r s = g r s p q) (D X : Matrix n n ℂ) :
    energy h g (D - X) =
      energy h g D - (fock h g D * X).trace + (X * meanField g X).trace / 2 := by
  have hs : meanField g (D - X) = meanField g D - meanField g X := by
    ext p q
    simp only [meanField, Matrix.of_apply, Matrix.sub_apply, mul_sub, Finset.sum_sub_distrib]
  simp only [energy, fock, hs, Matrix.sub_mul, Matrix.mul_sub, Matrix.add_mul,
    Matrix.trace_sub, Matrix.trace_add]
  linear_combination Matrix.trace_mul_comm h X + Matrix.trace_mul_comm (meanField g D) X
    - interaction_symm hg D X / 2

/-- Koopmans' theorem: for a Roothaan solution and integrals symmetric under exchange of the
electrons, the energy minus that with orbital `i` emptied and the others frozen is `e i`. -/
theorem koopmans {S h : Matrix n n ℂ} {g : n → n → n → n → ℂ} {C : Matrix n o ℂ} {e : o → ℝ}
    (hg : ∀ p q r s, g p q r s = g r s p q) (sol : IsRoothaanSolution S h g C e) (i : o) :
    energy h g (density C) - energy h g (density C - orbitalDensity fun p => C p i) = e i := by
  have hF : (fock h g (density C) * orbitalDensity fun p => C p i).trace = e i := by
    have hd := congrFun (congrFun (fock_in_orbitals sol) i) i
    rw [Matrix.diagonal_apply_eq] at hd
    refine Eq.trans ?_ hd
    simp only [Matrix.trace, Matrix.diag_apply, Matrix.mul_apply, orbitalDensity,
      Matrix.of_apply, Matrix.conjTranspose_apply, Finset.mul_sum]
    refine Finset.sum_congr rfl fun p _ => Finset.sum_congr rfl fun q _ => ?_
    ring
  rw [energy_sub h hg, self_interaction, hF]
  ring

/-- Under the conditions of Koopmans' theorem, the energy differences for emptying each orbital
separately add up to the total energy plus one extra copy of the interaction energy. -/
theorem sum_removal {S h : Matrix n n ℂ} {g : n → n → n → n → ℂ} {C : Matrix n o ℂ}
    {e : o → ℝ} (hg : ∀ p q r s, g p q r s = g r s p q)
    (sol : IsRoothaanSolution S h g C e) :
    ∑ i, (energy h g (density C) - energy h g (density C - orbitalDensity fun p => C p i)) =
      energy h g (density C) + (density C * meanField g (density C)).trace / 2 := by
  rw [Finset.sum_congr rfl fun i _ => koopmans hg sol i]
  linear_combination -(double_counting sol).2.2

/-- The integrals of one site with two spin-orbitals and on-site repulsion `U`. -/
def onSite (U : ℝ) : Fin 2 → Fin 2 → Fin 2 → Fin 2 → ℂ :=
  fun p q r s => if p = q ∧ r = s then (U : ℂ) else 0

/-- The doubly occupied Hubbard atom with level `ε` and repulsion `U` has exchange-symmetric
integrals and solves the Roothaan equation with both orbital energies `ε + U`; its energy is
`2ε + U`. -/
theorem hubbardAtom_witness (ε U : ℝ) :
    (∀ p q r s, onSite U p q r s = onSite U r s p q) ∧
    IsRoothaanSolution 1 ((ε : ℂ) • (1 : Matrix (Fin 2) (Fin 2) ℂ)) (onSite U)
      (1 : Matrix (Fin 2) (Fin 2) ℂ) (fun _ => ε + U) ∧
    energy ((ε : ℂ) • (1 : Matrix (Fin 2) (Fin 2) ℂ)) (onSite U)
      (density (1 : Matrix (Fin 2) (Fin 2) ℂ)) = 2 * ε + U := by
  have hD : density (1 : Matrix (Fin 2) (Fin 2) ℂ) = 1 := by simp [density]
  have hG : meanField (onSite U) 1 = (U : ℂ) • (1 : Matrix (Fin 2) (Fin 2) ℂ) := by
    ext i j
    fin_cases i <;> fin_cases j <;>
      simp [meanField, onSite, Fin.sum_univ_two, Matrix.one_apply] <;> ring
  refine ⟨fun p q r s => by simp [onSite, and_comm], ⟨by simp, ?_⟩, ?_⟩
  · rw [hD, fock, hG]
    ext i j
    fin_cases i <;> fin_cases j <;> simp
  · rw [hD, energy, hG, Matrix.one_mul, Matrix.one_mul, Matrix.trace_smul, Matrix.trace_smul,
      Matrix.trace_one, Fintype.card_fin, smul_eq_mul, smul_eq_mul]
    push_cast
    ring

end

end HartreeFockDoubleCounting
```

```lean
#print axioms HartreeFockDoubleCounting.sum_removal
```

```
'HartreeFockDoubleCounting.sum_removal' depends on axioms: [propext, Classical.choice, Quot.sound]
```

The type `n` labels basis spin-orbitals and `o` the occupied ones; virtual orbitals do not appear. In a restricted closed-shell calculation each occupied spatial orbital stands for two spin-orbitals, so its energy enters the sum twice. `Cᴴ` is $C^\dagger$, `meanField` is $G$, and `g p q r s` is $(pq|rs)$ in chemists' order. Orbital energies are called `e` and are real; `ε` is the site level. `energy` is electronic, without nuclear repulsion.

`IsRoothaanSolution` assumes orthonormality and self-consistency; it does not establish that a solution exists or minimises the energy. `double_counting` needs nothing more. The removal results also assume `hg`, which expresses that the repulsion is the same when the two electrons trade places. The matrices are otherwise arbitrary: that they come from the integrals of an actual molecule is left to the user.

`koopmans` concerns frozen orbitals. Reading $-e_i$ as a measured ionisation energy also neglects relaxation and correlation.

## From the trace identity to the removals

`fock_in_orbitals` is the multiplication by $C^\dagger$. In `double_counting`, `Matrix.trace_mul_comm` moves $C^\dagger$ around the trace, and `ring` compares the energy expressions.

`interaction_symm` exchanges the two pairs of summation labels and then applies `hg`. `self_interaction` exchanges $q$ and $s$, finding that the trace equals its own negative. `energy_sub` combines linearity with the symmetry, `koopmans` inserts the $i$-th diagonal entry of $C^\dagger FC$, and `sum_removal` adds the differences. `hubbardAtom_witness` verifies your two-electron site entry by entry.

## Energies before and after convergence

Once a Hartree–Fock program has built $F$ from $D$, it can obtain the electronic energy of that $D$ from $\tfrac12\operatorname{tr}(D(h+F))$ without another pass over the integrals, then add the nuclear repulsion. This also works before convergence, because the formula uses only $F=h+G(D)$ and not the Roothaan equation.

The orbital-energy formula can fail if the $e_i$ come from a Fock matrix built with a different density. Start your site from $F=h$, the Fock matrix of zero density. Both orbital energies are then $\varepsilon$, and subtracting $\tfrac12\operatorname{tr}(D\,G(D))=U$ for the filled site gives $2\varepsilon-U$. For $U\neq0$ this differs from the correct $2\varepsilon+U$.
